import Mathlib

/-!
# Copper in germanium with vacancies supplied from the surface

Copper diffuses into a germanium crystal that has no dislocations and is initially free of copper. Interstitial copper combines with vacancies to form immobile substitutional copper, and the reaction is in local equilibrium. Interstitial supply is so fast that the interstitial concentration has its equilibrium value at every depth. The surface is the only source of vacancies.

The concentrations of vacancies and substitutional copper in equilibrium with the copper source at the surface are cv and cs. The crystal initially holds vacancies at concentration cv. Before any vacancy arrives from the surface, interstitials turn some of these into substitutional copper, which leaves a uniform background: vacancies at cv·bg and substitutional copper at cs·bg, with bg = cv/(cv + cs). The vacancy diffusivity is dv, and dve = dv·cv/(cv + cs) is the effective diffusivity of both vacancies and substitutional copper.
-/

open Real

namespace CopperInGermaniumWithVacanciesSupplied

/-- In the uniform background, the concentrations of vacancies and substitutional copper add up to the initial vacancy concentration. -/
theorem background_vacancies_add_substitutional_eq_initial_vacancies (cs cv bg : ℝ) (hcs : 0 < cs) (hcv : 0 < cv) (ebg : bg = cv / (cv + cs)) :
    cv * bg + cs * bg = cv := by
  subst ebg
  field_simp

/-- The vacancy diffusivity exceeds the effective diffusivity by the factor 1 + cs/cv, where cs/cv is the equilibrium ratio of substitutional copper to vacancies. -/
theorem vacancy_diffusivity_div_effective_diffusivity (dv cs cv dve : ℝ) (hdv : 0 < dv) (hcs : 0 < cs) (hcv : 0 < cv)
    (edve : dve = dv * cv / (cv + cs)) :
    dv / dve = 1 + cs / cv := by
  subst edve
  field_simp

end CopperInGermaniumWithVacanciesSupplied
